import Mathlib

/-!
# The imaginary level shift in second-order perturbation theory

The Hamiltonian is H₀ + W, with a normalised reference Ψ₀ satisfying H₀Ψ₀ = E₀Ψ₀. Perturbers are orthonormal states orthogonal to Ψ₀; matrix elements are real. A perturber Φ that is an eigenstate of H₀ with energy E has denominator D = E − E₀ and coupling V = ⟨Φ|W|Ψ₀⟩. With amplitude t in the first-order wavefunction, it contributes Dt² + 2Vt to the Hylleraas functional for the second-order energy.

The level shift is y > 0. An imaginary shift uses the real part of −V/(D + iy), namely t = −VD/(D² + y²); Jim denotes the resulting Hylleraas energy. A real shift uses t = −V/(D + y).

The last theorem concerns two mutually coupled perturbers whose couplings to Ψ₀ through W are V1 and V2, and for which all four matrix elements of H₀ − E₀ equal b.
-/

open Real

namespace TheImaginaryLevelShiftInSecond

/-- For D ≠ 0, the derivative of the Hylleraas term Dt² + 2Vt with respect to the amplitude t vanishes at t = −V/D. -/
theorem hylleraas_stationary_at_unshifted_amplitude (V D : ℝ) (hne : D ≠ 0) :
    deriv (fun t ↦ D * t ^ 2 + 2 * V * t) ((-V) / D) = 0 := by
  have hder : HasDerivAt (fun t ↦ D * t ^ 2 + 2 * V * t) _ ((-V) / D) :=
    (((hasDerivAt_id' _).fun_pow 2).const_mul D).fun_add ((hasDerivAt_id' _).const_mul (2 * V))
  rw [hder.deriv]
  grind

/-- For D ≠ 0, the Hylleraas term at the amplitude t = −V/D equals −V²/D. -/
theorem hylleraas_energy_at_unshifted_amplitude (V D : ℝ) (hne : D ≠ 0) :
    D * ((-V) / D) ^ 2 + 2 * V * ((-V) / D) = (-V ^ 2) / D := by
  field_simp
  ring

/-- For D ≠ 0, the Hylleraas term at the imaginary-shift amplitude equals the unshifted energy −V²/D times the factor 1 − y⁴/(D² + y²)². -/
theorem imaginary_shift_energy_eq_unshifted_times_factor (V D y : ℝ) (hy : 0 < y) (hne : D ^ 2 + y ^ 2 ≠ 0) (hne1 : D ≠ 0)
    (hne2 : (D ^ 2 + y ^ 2) ^ 2 ≠ 0) :
    D * ((-V) * D / (D ^ 2 + y ^ 2)) ^ 2 + 2 * V * ((-V) * D / (D ^ 2 + y ^ 2)) = (-(V ^ 2 / D)) * (1 - y ^ 4 / (D ^ 2 + y ^ 2) ^ 2) := by
  field_simp
  ring

/-- For any real D, including D = 0, the Hylleraas term at the imaginary-shift amplitude equals Jim = −V²D(D² + 2y²)/(D² + y²)². -/
theorem imaginary_shift_energy_closed_form (V D y Jim : ℝ) (hy : 0 < y) (hne : (D ^ 2 + y ^ 2) ^ 2 ≠ 0) (hne1 : D ^ 2 + y ^ 2 ≠ 0)
    (eJim : Jim = (-V ^ 2) * D * (D ^ 2 + 2 * y ^ 2) / (D ^ 2 + y ^ 2) ^ 2) :
    D * ((-V) * D / (D ^ 2 + y ^ 2)) ^ 2 + 2 * V * ((-V) * D / (D ^ 2 + y ^ 2)) = Jim := by
  subst eJim
  field_simp
  ring

/-- For D + y ≠ 0, the Hylleraas term at the real-shift amplitude t = −V/(D + y) equals −V²(D + 2y)/(D + y)². -/
theorem real_shift_energy_closed_form (V D y : ℝ) (hy : 0 < y) (hne : D + y ≠ 0) (hne1 : (D + y) ^ 2 ≠ 0) :
    D * ((-V) / (D + y)) ^ 2 + 2 * V * ((-V) / (D + y)) = (-V ^ 2) * (D + 2 * y) / (D + y) ^ 2 := by
  field_simp
  ring

/-- For positive b, V1 and V2, the expression −2b(V1 + V2)²(2b² + y²)/(4b² + y²)² for the imaginary-shift energy of the two coupled perturbers equals −(V1 + V2)²/(4b) times the factor 1 − y⁴/(4b² + y²)². -/
theorem coupled_pair_shifted_energy_factored_form (y b V1 V2 : ℝ) (hy : 0 < y) (hb : 0 < b) (hV1 : 0 < V1) (hV2 : 0 < V2) :
    (-2) * b * (V1 + V2) ^ 2 * (2 * b ^ 2 + y ^ 2) / (4 * b ^ 2 + y ^ 2) ^ 2 = (-(V1 + V2) ^ 2) / (4 * b) * (1 - y ^ 4 / (4 * b ^ 2 + y ^ 2) ^ 2) := by
  field_simp
  ring

end TheImaginaryLevelShiftInSecond
